import Mathlib

/-!
# Electron-injection gain of a uniform-field avalanche diode

The i layer of a reverse-biased p-i-n diode extends from x = 0 at the p layer to x = W at the n layer. Its field is uniform, and the current is steady and one-dimensional. Electrons enter at x = 0, and no holes enter at x = W. Carriers in the layer move by drift and create electron–hole pairs by impact ionisation alone, without recombination.

Per unit length of drift, an electron creates on average a pairs and a hole b pairs, with a and b constant. The position is x, the layer width is W, and prof is the electron current density at x divided by the total current density. The gain is the total current density divided by the electron current density injected at x = 0. The ratio b/a is k, and u is the scaled width aW.
-/

open Real

namespace ElectronInjectionGainOfAUniform

/-- For a ≠ b, the electron fraction of the current, (a·e^(−(a−b)(W−x)) − b)/(a − b), satisfies the ionisation rate equation: its derivative with respect to x is (a − b) times the fraction itself, plus b. -/
theorem electron_current_fraction_satisfies_ionisation_equation (a b x W prof : ℝ) (ha : 0 < a) (hb : 0 < b) (hx : 0 < x) (hW : 0 < W) (hne : a - b ≠ 0)
    (eprof : prof = (a * exp ((-(a - b)) * (W - x)) - b) / (a - b)) :
    deriv (fun x ↦ (a * exp ((-(a - b)) * (W - x)) - b) / (a - b)) x = (a - b) * prof + b := by
  subst eprof
  have hder : HasDerivAt (fun x ↦ (a * exp ((-(a - b)) * (W - x)) - b) / (a - b)) _ x :=
    (((((hasDerivAt_id' _).const_sub W).const_mul (-(a - b))).exp.const_mul a).sub_const b).div_const (a - b)
  rw [hder.deriv]
  field_simp
  ring

/-- For a ≠ b, the reciprocal of the electron fraction of the current at x = 0 equals the gain formula (1 − k)/(e^(−(1−k)aW) − k), with k = b/a. -/
theorem gain_eq_inverse_electron_fraction_at_p_edge (a b W : ℝ) (ha : 0 < a) (hb : 0 < b) (hW : 0 < W)
    (hne : (a * exp ((-(a - b)) * (W - 0)) - b) / (a - b) ≠ 0) (hne1 : a - b ≠ 0)
    (hne2 : exp ((-(1 - b / a)) * a * W) - b / a ≠ 0) :
    1 / ((a * exp ((-(a - b)) * (W - 0)) - b) / (a - b)) = (1 - b / a) / (exp ((-(1 - b / a)) * a * W) - b / a) := by
  field_simp
  ring

/-- For k ≠ 1, the derivative of the inverse gain (e^(−(1−k)u) − k)/(1 − k) with respect to the scaled width u is −e^(−(1−k)u). -/
theorem deriv_inverse_gain_wrt_scaled_width (k u : ℝ) (hk : 0 < k) (hu : 0 < u) (hne : 1 - k ≠ 0) :
    deriv (fun u ↦ (exp ((-(1 - k)) * u) - k) / (1 - k)) u = -exp ((-(1 - k)) * u) := by
  have hder : HasDerivAt (fun u ↦ (exp ((-(1 - k)) * u) - k) / (1 - k)) _ u :=
    (((hasDerivAt_id' _).const_mul (-(1 - k))).exp.sub_const k).div_const (1 - k)
  rw [hder.deriv]
  field_simp

end ElectronInjectionGainOfAUniform
